import Mathlib

/-!
# Freezing of a melt pocket enclosed in an elastic crystal

A spherical melt pocket in a large, linearly elastic crystal of the same substance is held slightly below the melting temperature T₀. The melt is denser than the crystal, and no mass is exchanged. Interface energy is neglected. Volumes and pocket energies are per initial pocket volume.

G is the shear modulus of the isotropic crystal, K the bulk modulus of the melt, and Bs = 1/K + 3/(4G). bl and bs are the volumetric expansion coefficients of melt and crystal; ev is the density ratio melt/crystal minus 1. In the volume balance, s·f1, s·p1 and s·t1 are frozen mass fraction, excess melt pressure and undercooling; elsewhere these are f for the fraction and t1 for the undercooling. dl is the relative volume misfit, x the relative cavity growth, q = melt density × heat of melting per mass / T₀, and feq the equilibrium frozen fraction. C1, C2, C4 are the cubic stiffnesses C₁₁, C₁₂, C₄₄.
-/

open Real

namespace FreezingOfAMeltPocketEnclosed

/-- The volume of remaining melt and frozen layer minus the cavity volume has the derivative f1·ev − (bl − bs)·t1 − p1·Bs with respect to s at s = 0. -/
theorem first_order_volume_balance (G K f1 p1 t1 ev bl bs Bs : ℝ) (hG : 0 < G) (hK : 0 < K) (hf1 : 0 < f1) (hp1 : 0 < p1)
    (ht1 : 0 < t1) (hev : 0 < ev) (hbl : 0 < bl) (hbs : 0 < bs)
    (eBs : Bs = 1 / K + 3 / (4 * G)) :
    deriv (fun s ↦ (1 - s * f1) * (1 - bl * s * t1) * (1 - s * p1 / K) + s * f1 * (1 + ev) * (1 - bs * s * t1) - (1 - bs * s * t1) * (1 + 3 * s * p1 / (4 * G))) 0 = f1 * ev - (bl - bs) * t1 - p1 * Bs := by
  subst eBs
  have hder : HasDerivAt (fun s ↦ (1 - s * f1) * (1 - bl * s * t1) * (1 - s * p1 / K) + s * f1 * (1 + ev) * (1 - bs * s * t1) - (1 - bs * s * t1) * (1 + 3 * s * p1 / (4 * G))) _ 0 :=
    ((((((hasDerivAt_id' _).mul_const f1).const_sub 1).fun_mul ((((hasDerivAt_id' _).const_mul bl).mul_const t1).const_sub 1)).fun_mul ((((hasDerivAt_id' _).mul_const p1).div_const K).const_sub 1)).fun_add ((((hasDerivAt_id' _).mul_const f1).mul_const (1 + ev)).fun_mul ((((hasDerivAt_id' _).const_mul bs).mul_const t1).const_sub 1))).fun_sub (((((hasDerivAt_id' _).const_mul bs).mul_const t1).const_sub 1).fun_mul (((((hasDerivAt_id' _).const_mul 3).mul_const p1).div_const (4 * G)).const_add 1))
  rw [hder.deriv]
  ring

/-- At fixed misfit dl, the elastic energy of crystal and melt has zero derivative with respect to the cavity growth x at x = 3·dl/(4·G·Bs). -/
theorem elastic_energy_stationary_in_cavity_growth (G K dl Bs : ℝ) (hG : 0 < G) (hK : 0 < K) (hdl : 0 < dl) (eBs : Bs = 1 / K + 3 / (4 * G)) :
    deriv (fun x ↦ 2 * G * x ^ 2 / 3 + K * (dl - x) ^ 2 / 2) (3 * dl / (4 * G * Bs)) = 0 := by
  subst eBs
  have hder : HasDerivAt (fun x ↦ 2 * G * x ^ 2 / 3 + K * (dl - x) ^ 2 / 2) _ (3 * dl / (4 * G * (1 / K + 3 / (4 * G)))) :=
    ((((hasDerivAt_id' _).fun_pow 2).const_mul (2 * G)).div_const 3).fun_add (((((hasDerivAt_id' _).const_sub dl).fun_pow 2).const_mul K).div_const 2)
  rw [hder.deriv]
  field_simp
  ring

/-- At the cavity growth 3·dl/(4·G·Bs), the elastic energy of crystal and melt together is dl²/(2·Bs). -/
theorem elastic_energy_at_stationary_cavity_growth (G K dl Bs : ℝ) (hG : 0 < G) (hK : 0 < K) (hdl : 0 < dl) (eBs : Bs = 1 / K + 3 / (4 * G)) :
    2 * G * (3 * dl / (4 * G * Bs)) ^ 2 / 3 + K * (dl - 3 * dl / (4 * G * Bs)) ^ 2 / 2 = dl ^ 2 / (2 * Bs) := by
  subst eBs
  field_simp
  ring

/-- The driving force for freezing, which is minus the derivative of the free energy with respect to the frozen fraction f, equals (ev²/Bs)·(feq − f). -/
theorem freezing_driving_force_linear_in_frozen_fraction (G K t1 ev bl bs f q Bs feq : ℝ) (hG : 0 < G) (hK : 0 < K) (ht1 : 0 < t1) (hev : 0 < ev)
    (hbl : 0 < bl) (hbs : 0 < bs) (hf : 0 < f) (hq : 0 < q) (eBs : Bs = 1 / K + 3 / (4 * G))
    (efeq : feq = t1 * (q * Bs / ev + bl - bs) / ev) :
    -deriv (fun f ↦ (ev * f - (bl - bs) * t1) ^ 2 / (2 * (1 / K + 3 / (4 * G))) - q * t1 * f) f = ev ^ 2 / Bs * (feq - f) := by
  subst efeq eBs
  have hder : HasDerivAt (fun f ↦ (ev * f - (bl - bs) * t1) ^ 2 / (2 * (1 / K + 3 / (4 * G))) - q * t1 * f) _ f :=
    (((((hasDerivAt_id' _).const_mul ev).sub_const ((bl - bs) * t1)).fun_pow 2).div_const (2 * (1 / K + 3 / (4 * G)))).fun_sub ((hasDerivAt_id' _).const_mul (q * t1))
  rw [hder.deriv]
  field_simp
  ring

/-- For the radial displacement D/r² in a cubic crystal, the directional averages 12/5 (sum of squared normal strains) and 9/5 (sum of squared shear strains), in units of D²/r⁶, give an energy density of six times the Voigt shear modulus (C1 − C2 + 3·C4)/5 in the same units. -/
theorem cubic_energy_average_eq_six_voigt_shear_moduli (C1 C2 C4 : ℝ) (hC1 : 0 < C1) (hC2 : 0 < C2) (hC4 : 0 < C4) :
    (C1 - C2) / 2 * 12 / 5 + 2 * C4 * 9 / 5 = 6 * (C1 - C2 + 3 * C4) / 5 := by
  ring

end FreezingOfAMeltPocketEnclosed
